import Mathlib

/-!
# Level spacings and anharmonicity of the transmon ladder

A transmon is a Josephson junction shunted by a total capacitance C_Σ, with Hamiltonian H = 4E_C n² − E_J cos φ, where n counts Cooper pairs and φ is the phase difference. The circuit is superconducting and lossless, without quasiparticles, and E_J/E_C is large, so the low states are confined near φ = 0. Expanding the cosine to fourth order and treating the quartic term in first-order perturbation theory gives the approximate levels

E_m = −E_J + √(8E_J E_C)(m + 1/2) − E_C(6m² + 6m + 3)/12.

The theorems take this formula as given. In them, J > 0 is the Josephson energy E_J, K > 0 is the single-electron charging energy E_C = e²/(2C_Σ), m is the level number (physically 0, 1, 2, …, here a real variable), and Em is the approximate level energy E_m.
-/

open Real

namespace LevelSpacingsAndAnharmonicityOfThe

/-- With the first-order level formula, the spacing E_{m+1} − E_m between neighbouring levels equals √(8E_J E_C) − (m + 1)E_C. -/
theorem first_order_level_spacing (J K m Em : ℝ) (hJ : 0 < J) (hK : 0 < K)
    (eEm : Em = (-J) + √(8 * J * K) * (m + 1 / 2) - K * (6 * m ^ 2 + 6 * m + 3) / 12) :
    (-J) + √(8 * J * K) * (m + 1 + 1 / 2) - K * (6 * (m + 1) ^ 2 + 6 * (m + 1) + 3) / 12 - Em = √(8 * J * K) - (m + 1) * K := by
  subst eEm
  ring

/-- With the first-order level formula, the anharmonicity E₂ − 2E₁ + E₀, the 1–2 spacing minus the 0–1 spacing, equals −E_C. -/
theorem first_order_anharmonicity_eq_neg_charging_energy (J K : ℝ) (hJ : 0 < J) (hK : 0 < K) :
    (-J) + √(8 * J * K) * (2 + 1 / 2) - K * (6 * 2 ^ 2 + 6 * 2 + 3) / 12 - 2 * ((-J) + √(8 * J * K) * (1 + 1 / 2) - K * (6 * 1 ^ 2 + 6 * 1 + 3) / 12) + ((-J) + √(8 * J * K) * (0 + 1 / 2) - K * (6 * 0 ^ 2 + 6 * 0 + 3) / 12) = -K := by
  ring

end LevelSpacingsAndAnharmonicityOfThe
